import Mathlib

/-!
# Faradaic current and time constant of an RC electrode interface in pulse plating

A cathode interface is modelled as a constant charge-transfer resistance R parallel to a constant capacitance C, both per unit area, with time constant tau = RC. The applied current density i equals ip for a time ton, then zero for a time toff. The faradaic current density iF obeys tau·diF/dt + iF = i.

In the periodic state iF is ion during the pulse and ioff during the pause, with time t counted from the start of each interval. It reaches imax = fs·ip at the pulse's end, where fs = (1 − exp(−ton/tau))/(1 − exp(−(ton + toff)/tau)), and imin = imax·exp(−toff/tau) at the pause's end.

The cathodic overpotentials v1 and v2, counted positive from the rest potential, are read just after a pulse and just before the next. With Ls = ln(v1/v2), the time constant inferred from them is taus = toff/Ls.
-/

open Real

namespace FaradaicCurrentAndTimeConstantOf

/-- During the pulse, the faradaic current density ion = ip + (imin − ip)·exp(−t/tau) satisfies tau·d(ion)/dt + ion = ip. -/
theorem pulse_current_satisfies_circuit_equation (t ton toff tau ip fs imax imin ion : ℝ) (ht : 0 < t) (hton : 0 < ton) (htoff : 0 < toff)
    (htau : 0 < tau) (hip : 0 < ip) (hne : 1 - exp ((-(ton + toff)) / tau) ≠ 0)
    (efs : fs = (1 - exp ((-ton) / tau)) / (1 - exp ((-(ton + toff)) / tau)))
    (eimax : imax = ip * fs) (eimin : imin = imax * exp ((-toff) / tau))
    (eion : ion = ip + (imin - ip) * exp ((-t) / tau)) :
    tau * deriv (fun t ↦ ip + (ip * ((1 - exp ((-ton) / tau)) / (1 - exp ((-(ton + toff)) / tau))) * exp ((-toff) / tau) - ip) * exp ((-t) / tau)) t + ion = ip := by
  subst eion eimin eimax efs
  have hder : HasDerivAt (fun t ↦ ip + (ip * ((1 - exp ((-ton) / tau)) / (1 - exp ((-(ton + toff)) / tau))) * exp ((-toff) / tau) - ip) * exp ((-t) / tau)) _ t :=
    (((hasDerivAt_id' _).fun_neg.div_const tau).exp.const_mul (ip * ((1 - exp ((-ton) / tau)) / (1 - exp ((-(ton + toff)) / tau))) * exp ((-toff) / tau) - ip)).const_add ip
  rw [hder.deriv]
  field_simp
  ring

/-- During the pause, the faradaic current density ioff = imax·exp(−t/tau) satisfies tau·d(ioff)/dt = −ioff, the circuit equation at zero applied current. -/
theorem pause_current_satisfies_circuit_equation (t ton toff tau ip fs imax ioff : ℝ) (ht : 0 < t) (hton : 0 < ton) (htoff : 0 < toff)
    (htau : 0 < tau) (hip : 0 < ip) (hne : 1 - exp ((-(ton + toff)) / tau) ≠ 0)
    (efs : fs = (1 - exp ((-ton) / tau)) / (1 - exp ((-(ton + toff)) / tau)))
    (eimax : imax = ip * fs) (eioff : ioff = imax * exp ((-t) / tau)) :
    tau * deriv (fun t ↦ ip * ((1 - exp ((-ton) / tau)) / (1 - exp ((-(ton + toff)) / tau))) * exp ((-t) / tau)) t = -ioff := by
  subst eioff eimax efs
  have hder : HasDerivAt (fun t ↦ ip * ((1 - exp ((-ton) / tau)) / (1 - exp ((-(ton + toff)) / tau))) * exp ((-t) / tau)) _ t :=
    ((hasDerivAt_id' _).fun_neg.div_const tau).exp.const_mul (ip * ((1 - exp ((-ton) / tau)) / (1 - exp ((-(ton + toff)) / tau))))
  rw [hder.deriv]
  field_simp

/-- At fixed v2 and toff, the relative sensitivity of the inferred time constant to the overpotential just after the pulse is (v1/taus)·∂taus/∂v1 = −1/Ls. -/
theorem time_constant_relative_sensitivity_to_first_overpotential (toff v1 v2 Ls taus : ℝ) (htoff : 0 < toff) (hv1 : 0 < v1) (hv2 : 0 < v2) (hne : Ls ≠ 0)
    (hne1 : taus ≠ 0) (hne2 : log (v1 / v2) ≠ 0) (eLs : Ls = log (v1 / v2))
    (etaus : taus = toff / Ls) :
    v1 * deriv (fun v1 ↦ toff / log (v1 / v2)) v1 / taus = (-1) / Ls := by
  subst etaus eLs
  have hder : HasDerivAt (fun v1 ↦ toff / log (v1 / v2)) _ v1 :=
    (hasDerivAt_const _ toff).fun_div (((hasDerivAt_id' _).div_const v2).log (by positivity)) hne2
  rw [hder.deriv]
  field_simp
  ring

/-- At fixed v1 and toff, the relative sensitivity of the inferred time constant to the overpotential at the end of the pause is (v2/taus)·∂taus/∂v2 = 1/Ls. -/
theorem time_constant_relative_sensitivity_to_second_overpotential (toff v1 v2 Ls taus : ℝ) (htoff : 0 < toff) (hv1 : 0 < v1) (hv2 : 0 < v2) (hne : Ls ≠ 0)
    (hne1 : taus ≠ 0) (hne2 : log (v1 / v2) ≠ 0) (eLs : Ls = log (v1 / v2))
    (etaus : taus = toff / Ls) :
    v2 * deriv (fun v2 ↦ toff / log (v1 / v2)) v2 / taus = 1 / Ls := by
  subst etaus eLs
  have hder : HasDerivAt (fun v2 ↦ toff / log (v1 / v2)) _ v2 :=
    (hasDerivAt_const _ toff).fun_div (((hasDerivAt_const _ v1).fun_div (hasDerivAt_id' _) (by positivity)).log (by positivity)) hne2
  rw [hder.deriv]
  field_simp
  ring

end FaradaicCurrentAndTimeConstantOf
